import Mathlib

/-!
# NaCl versus CsCl structure in a p–d tight-binding model: energy slope and volume ratio

A compound AB has the NaCl or CsCl structure. In a cluster model, one A atom has five d orbitals at energy +s, and each of its z nearest B neighbours (6 for NaCl, 8 for CsCl) has one p orbital at −s, coupled by σ hopping V. The second moment is m = zV², and n counts the bonding d orbitals (2 for NaCl, 3 for CsCl). With 2z electrons, the bond energy relative to the uncoupled state is −2n(√(s² + m/n) − s). Each bond has an assumed repulsion V²/w, with w a constant energy, so the repulsive energy is m/w. The total energy is their sum.

In the crystals, r is the nearest-neighbour A–B distance. The cubic CsCl cell has edge 2r/√3 and holds one formula unit; the cubic NaCl cell has edge 2r and holds four.
-/

open Real

namespace NaclVersusCsclStructureInA

/-- For positive n, s, w and m, the derivative of the cluster's total energy m/w − 2n(√(s² + m/n) − s) with respect to the second moment m is 1/w − 1/√(s² + m/n). -/
theorem total_energy_deriv_wrt_second_moment (n s w m : ℝ) (hn : 0 < n) (hs : 0 < s) (hw : 0 < w) (hm : 0 < m) :
    deriv (fun m ↦ m / w + (-2) * n * (√(s ^ 2 + m / n) - s)) m = 1 / w - 1 / √(s ^ 2 + m / n) := by
  have hder : HasDerivAt (fun m ↦ m / w + (-2) * n * (√(s ^ 2 + m / n) - s)) _ m :=
    ((hasDerivAt_id' _).div_const w).fun_add ((((((hasDerivAt_id' _).div_const n).const_add (s ^ 2)).sqrt (by positivity)).sub_const s).const_mul ((-2) * n))
  rw [hder.deriv]
  field_simp
  ring

/-- At the same nearest-neighbour distance r > 0, the ratio of the CsCl volume per formula unit, (2r/√3)³, to the NaCl volume per formula unit, (2r)³/4, is 4/(3√3). -/
theorem cscl_to_nacl_volume_ratio_at_equal_bond_length (r : ℝ) (hr : 0 < r) :
    (2 * r / √3) ^ 3 / ((2 * r) ^ 3 / 4) = 4 / (3 * √3) := by
  grind

end NaclVersusCsclStructureInA
